import Mathlib

/-!
# π and π* levels of twisted ethylene in a two-orbital Wolfsberg–Helmholz model

In the Wolfsberg–Helmholz model, an off-diagonal Hamiltonian element is the constant Kv times the overlap times the mean of the two atomic orbital energies. Ethylene is twisted about its C–C bond by the angle th (radians, zero when planar). One p orbital per carbon is kept, each with energy −av, so av is its magnitude. Their overlap is sv·cos th, where sv is the planar overlap. The π and π* energies are e2p = −av(1 + Kv·sv·cos th)/(1 + sv·cos th) and e2m = −av(1 − Kv·sv·cos th)/(1 − sv·cos th). A level of energy e has weight D = e + Kv·av. Its overlap population changes with th, at frozen coefficients, at the rate w = ∓sv·sin th/(1 ± sv·cos th) (upper signs for π). In the first theorem, −av and −bv are the energies of two arbitrary atomic orbitals. The parameters av, bv, Kv, sv are positive, and denominators are assumed nonzero.
-/

open Real

namespace AndLevelsOfTwistedEthyleneIn

/-- For two atomic orbitals with energies −av and −bv, Kv times their mean energy minus the energy of the first equals ((2 − Kv)·av − Kv·bv)/2. -/
theorem scaled_mean_energy_minus_first_orbital_energy (Kv av bv : ℝ) (hKv : 0 < Kv) (hav : 0 < av) (hbv : 0 < bv) :
    Kv * ((-av) - bv) / 2 + av = ((2 - Kv) * av - Kv * bv) / 2 := by
  ring

/-- The π energy e2p satisfies the secular equation with equal coefficients on the two p orbitals. -/
theorem pi_energy_satisfies_secular_equation (th sv Kv av e2p : ℝ) (hsv : 0 < sv) (hKv : 0 < Kv) (hav : 0 < av)
    (hne : 1 + sv * cos th ≠ 0)
    (ee2p : e2p = (-av) * (1 + Kv * sv * cos th) / (1 + sv * cos th)) :
    (-av) - e2p = (-((-Kv) * av - e2p)) * sv * cos th := by
  subst ee2p
  field_simp
  ring

/-- The π* energy e2m satisfies the secular equation with equal and opposite coefficients on the two p orbitals. -/
theorem pi_star_energy_satisfies_secular_equation (th sv Kv av e2m : ℝ) (hsv : 0 < sv) (hKv : 0 < Kv) (hav : 0 < av)
    (hne : 1 - sv * cos th ≠ 0)
    (ee2m : e2m = (-av) * (1 - Kv * sv * cos th) / (1 - sv * cos th)) :
    (-av) - e2m = ((-Kv) * av - e2m) * sv * cos th := by
  subst ee2m
  field_simp
  ring

/-- The weight D = e2p + Kv·av of the π level equals (Kv − 1)·av/(1 + sv·cos th). -/
theorem pi_weight_closed_form (th sv Kv av e2p : ℝ) (hsv : 0 < sv) (hKv : 0 < Kv) (hav : 0 < av)
    (hne : 1 + sv * cos th ≠ 0)
    (ee2p : e2p = (-av) * (1 + Kv * sv * cos th) / (1 + sv * cos th)) :
    e2p + Kv * av = (Kv - 1) * av / (1 + sv * cos th) := by
  subst ee2p
  field_simp
  ring

/-- The weight D = e2m + Kv·av of the π* level equals (Kv − 1)·av/(1 − sv·cos th). -/
theorem pi_star_weight_closed_form (th sv Kv av e2m : ℝ) (hsv : 0 < sv) (hKv : 0 < Kv) (hav : 0 < av)
    (hne : 1 - sv * cos th ≠ 0)
    (ee2m : e2m = (-av) * (1 - Kv * sv * cos th) / (1 - sv * cos th)) :
    e2m + Kv * av = (Kv - 1) * av / (1 - sv * cos th) := by
  subst ee2m
  field_simp
  ring

/-- The derivative of the π energy with respect to the twist angle equals −D·w, with D = e2p + Kv·av and w = −sv·sin th/(1 + sv·cos th). -/
theorem pi_slope_eq_neg_weight_times_overlap_rate (th sv Kv av e2p : ℝ) (hsv : 0 < sv) (hKv : 0 < Kv) (hav : 0 < av)
    (hne : 1 + sv * cos th ≠ 0)
    (ee2p : e2p = (-av) * (1 + Kv * sv * cos th) / (1 + sv * cos th)) :
    deriv (fun th ↦ (-av) * (1 + Kv * sv * cos th) / (1 + sv * cos th)) th = (-(e2p + Kv * av)) * ((-sv) * sin th / (1 + sv * cos th)) := by
  subst ee2p
  have hder : HasDerivAt (fun th ↦ (-av) * (1 + Kv * sv * cos th) / (1 + sv * cos th)) _ th :=
    ((((hasDerivAt_id' _).cos.const_mul (Kv * sv)).const_add 1).const_mul (-av)).fun_div (((hasDerivAt_id' _).cos.const_mul sv).const_add 1) hne
  rw [hder.deriv]
  field_simp
  ring

/-- The derivative of the π energy with respect to the twist angle is (Kv − 1)·av·sv·sin th/(1 + sv·cos th)². -/
theorem pi_slope_closed_form (th sv Kv av : ℝ) (hsv : 0 < sv) (hKv : 0 < Kv) (hav : 0 < av)
    (hne : 1 + sv * cos th ≠ 0) (hne1 : (1 + sv * cos th) ^ 2 ≠ 0) :
    deriv (fun th ↦ (-av) * (1 + Kv * sv * cos th) / (1 + sv * cos th)) th = (Kv - 1) * av * sv * sin th / (1 + sv * cos th) ^ 2 := by
  have hder : HasDerivAt (fun th ↦ (-av) * (1 + Kv * sv * cos th) / (1 + sv * cos th)) _ th :=
    ((((hasDerivAt_id' _).cos.const_mul (Kv * sv)).const_add 1).const_mul (-av)).fun_div (((hasDerivAt_id' _).cos.const_mul sv).const_add 1) hne
  rw [hder.deriv]
  ring

/-- The derivative of the π* energy with respect to the twist angle is −(Kv − 1)·av·sv·sin th/(1 − sv·cos th)². -/
theorem pi_star_slope_closed_form (th sv Kv av : ℝ) (hsv : 0 < sv) (hKv : 0 < Kv) (hav : 0 < av)
    (hne : 1 - sv * cos th ≠ 0) (hne1 : (1 - sv * cos th) ^ 2 ≠ 0) :
    deriv (fun th ↦ (-av) * (1 - Kv * sv * cos th) / (1 - sv * cos th)) th = (-(Kv - 1)) * av * sv * sin th / (1 - sv * cos th) ^ 2 := by
  have hder : HasDerivAt (fun th ↦ (-av) * (1 - Kv * sv * cos th) / (1 - sv * cos th)) _ th :=
    ((((hasDerivAt_id' _).cos.const_mul (Kv * sv)).const_sub 1).const_mul (-av)).fun_div (((hasDerivAt_id' _).cos.const_mul sv).const_sub 1) hne
  rw [hder.deriv]
  ring

/-- The logarithmic derivative of the π normalising factor 1/√(2(1 + sv·cos th)) with respect to the twist angle is sv·sin th/(2(1 + sv·cos th)), which is −w/2 for this level. -/
theorem pi_normalising_factor_log_derivative (th sv : ℝ) (hsv : 0 < sv) (hne : √(2 * (1 + sv * cos th)) ≠ 0)
    (hne1 : 2 * (1 + sv * cos th) ≠ 0) :
    deriv (fun th ↦ 1 / √(2 * (1 + sv * cos th))) th * √(2 * (1 + sv * cos th)) = sv * sin th / (2 * (1 + sv * cos th)) := by
  have hder : HasDerivAt (fun th ↦ 1 / √(2 * (1 + sv * cos th))) _ th :=
    (hasDerivAt_const _ 1).fun_div (((((hasDerivAt_id' _).cos.const_mul sv).const_add 1).const_mul 2).sqrt hne1) hne
  rw [hder.deriv]
  grind

/-- The logarithmic derivative of the π* normalising factor 1/√(2(1 − sv·cos th)) with respect to the twist angle is −sv·sin th/(2(1 − sv·cos th)), which is −w/2 for this level. -/
theorem pi_star_normalising_factor_log_derivative (th sv : ℝ) (hsv : 0 < sv) (hne : √(2 * (1 - sv * cos th)) ≠ 0)
    (hne1 : 2 * (1 - sv * cos th) ≠ 0) :
    deriv (fun th ↦ 1 / √(2 * (1 - sv * cos th))) th * √(2 * (1 - sv * cos th)) = (-sv) * sin th / (2 * (1 - sv * cos th)) := by
  have hder : HasDerivAt (fun th ↦ 1 / √(2 * (1 - sv * cos th))) _ th :=
    (hasDerivAt_const _ 1).fun_div (((((hasDerivAt_id' _).cos.const_mul sv).const_sub 1).const_mul 2).sqrt hne1) hne
  rw [hder.deriv]
  grind

end AndLevelsOfTwistedEthyleneIn
